import Mathlib

/-!
# Viscous neck growth between two glass spheres: steps toward the Frenkel–Eshelby law

Two equal spheres of incompressible Newtonian glass, with initial radius bs, viscosity es and surface tension gs, touch at time ts = 0 and fuse. Inertia and gravity are neglected, and the surface energy released equals the viscous dissipation.

The body is modelled as two truncated spheres of radius R, with neck radius R sin θ. With c = cos θ and uu = 1 − c, its volume is (2π/3)R³(1 + c)²(2 − c). The assumed flow is a uniform axisymmetric strain with axial shortening rate ed; zz is the Cartesian coordinate along the line of centres, and xx, yy are the transverse coordinates.

For a small neck, to leading order, the free area is S = 8π·bs² − 2π·bs²·θ², each centre lies at distance h = bs(1 − θ²/2) from the neck plane, ed = −(dh/dts)/bs, and the dissipated power is 8π·es·bs³·ed². The Frenkel–Eshelby law reads θ² = gs·ts/(es·bs).
-/

open Real

namespace ViscousNeckGrowthBetweenTwoGlass

/-- With c = 1 − uu, the factor (1 + c)²(2 − c) in the volume of the two truncated spheres equals 4 − 3uu² + uu³. -/
theorem volume_factor_in_one_minus_cos (uu : ℝ) (huu : 0 < uu) :
    (1 + (1 - uu)) ^ 2 * (2 - (1 - uu)) = 4 - 3 * uu ^ 2 + uu ^ 3 := by
  ring

/-- For the velocity field (ed·xx/2, ed·yy/2, −ed·zz), the two transverse strain rates add up to minus the axial strain rate, so the flow has zero divergence. -/
theorem uniform_strain_flow_is_incompressible (ed zz xx yy : ℝ) (hed : 0 < ed) :
    deriv (fun xx ↦ ed * xx / 2) xx + deriv (fun yy ↦ ed * yy / 2) yy = -deriv (fun zz ↦ (-ed) * zz) zz := by
  have hder1 : HasDerivAt (fun xx ↦ ed * xx / 2) _ xx :=
    ((hasDerivAt_id' _).const_mul ed).div_const 2
  have hder2 : HasDerivAt (fun yy ↦ ed * yy / 2) _ yy :=
    ((hasDerivAt_id' _).const_mul ed).div_const 2
  have hder3 : HasDerivAt (fun zz ↦ (-ed) * zz) _ zz :=
    (hasDerivAt_id' _).const_mul (-ed)
  rw [hder1.deriv, hder2.deriv, hder3.deriv]
  ring

/-- With θ² = gs·ts/(es·bs) inserted in the small-neck expressions for S and h, the surface energy released per unit time, −gs·dS/dts, equals the dissipated power 8π·es·bs³·((dh/dts)/bs)². -/
theorem frenkel_eshelby_law_satisfies_small_neck_power_balance (gs es bs ts : ℝ) (hgs : 0 < gs) (hes : 0 < es) (hbs : 0 < bs) (hts : 0 < ts) :
    (-gs) * deriv (fun ts ↦ 8 * π * bs ^ 2 - 2 * π * bs ^ 2 * (gs * ts / (es * bs))) ts = 8 * π * es * bs ^ 3 * (deriv (fun ts ↦ bs * (1 - gs * ts / (es * bs) / 2)) ts / bs) ^ 2 := by
  have hder1 : HasDerivAt (fun ts ↦ 8 * π * bs ^ 2 - 2 * π * bs ^ 2 * (gs * ts / (es * bs))) _ ts :=
    ((((hasDerivAt_id' _).const_mul gs).div_const (es * bs)).const_mul (2 * π * bs ^ 2)).const_sub (8 * π * bs ^ 2)
  have hder2 : HasDerivAt (fun ts ↦ bs * (1 - gs * ts / (es * bs) / 2)) _ ts :=
    (((((hasDerivAt_id' _).const_mul gs).div_const (es * bs)).div_const 2).const_sub 1).const_mul bs
  rw [hder1.deriv, hder2.deriv]
  field_simp
  ring

end ViscousNeckGrowthBetweenTwoGlass
